import Mathlib

/-!
# Electron loss from a negative ion leaving a metal surface

A negative ion leaves a perfectly conducting plane surface at constant normal speed vv. Its affinity level, a single orbital coupled to a wide band, is shifted by the image charge and crosses the Fermi level at distance CC/dd, also written zz. The level is filled there; beyond it the electron can pass into empty metal states and does not return.

z is the distance from the image plane, and dd > 0 is the work function minus the electron affinity. CC = e²/(16πε₀), with e the elementary charge and ε₀ the vacuum permittivity. The level has half-width at half maximum D·exp(−gg·z), with prefactor D and decay constant gg, and loses its electron at the rate of twice this half-width divided by hb, the reduced Planck constant. kk = 2D/(hb·gg·vv) is the dimensionless prefactor in the exponent of the survival probability.
-/

open Real

namespace ElectronLossFromANegativeIon

/-- The energy of the image-shifted affinity level relative to the Fermi level, dd − CC/z, equals dd times one minus the ratio of the crossing distance CC/dd to z. -/
theorem affinity_level_relative_to_fermi_level (z dd CC : ℝ) (hz : 0 < z) (hdd : 0 < dd) (hCC : 0 < CC) :
    dd - CC / z = dd * (1 - CC / dd / z) := by
  field_simp

/-- The derivative of the stated occupation of the affinity level with respect to the distance z equals −2D/(hb·vv)·exp(−gg·z) times the occupation itself. -/
theorem occupation_satisfies_loss_equation (z D gg hb vv zz : ℝ) (hz : 0 < z) (hD : 0 < D) (hgg : 0 < gg) (hhb : 0 < hb)
    (hvv : 0 < vv) (hzz : 0 < zz) :
    deriv (fun z ↦ exp ((-2) * D / (hb * gg * vv) * (exp ((-gg) * zz) - exp ((-gg) * z)))) z = (-2) * D / (hb * vv) * exp ((-gg) * z) * exp ((-2) * D / (hb * gg * vv) * (exp ((-gg) * zz) - exp ((-gg) * z))) := by
  have hder : HasDerivAt (fun z ↦ exp ((-2) * D / (hb * gg * vv) * (exp ((-gg) * zz) - exp ((-gg) * z)))) _ z :=
    ((((hasDerivAt_id' _).const_mul (-gg)).exp.const_sub (exp ((-gg) * zz))).const_mul ((-2) * D / (hb * gg * vv))).exp
  rw [hder.deriv]
  field_simp

/-- The logarithm of the survival probability, −kk·exp(−gg·CC/dd), has a derivative with respect to dd equal to itself times gg·(CC/dd)/dd, where CC/dd is the crossing distance. -/
theorem deriv_log_survival_wrt_work_function_minus_affinity (gg dd kk CC : ℝ) (hgg : 0 < gg) (hdd : 0 < dd) (hkk : 0 < kk) (hCC : 0 < CC) :
    deriv (fun dd ↦ (-kk) * exp ((-gg) * CC / dd)) dd = gg * (CC / dd) / dd * ((-kk) * exp ((-gg) * CC / dd)) := by
  have hder : HasDerivAt (fun dd ↦ (-kk) * exp ((-gg) * CC / dd)) _ dd :=
    ((hasDerivAt_const _ ((-gg) * CC)).fun_div (hasDerivAt_id' _) (by positivity)).exp.const_mul (-kk)
  rw [hder.deriv]
  ring

end ElectronLossFromANegativeIon
